import Mathlib

/-!
# Optical Conductivity: Drude Curve and a Single Absorption Line

The optical conductivity σ = σ₁ + iσ₂ describes the linear, local response of charge carriers to a field varying as exp(−iωt). Two models of it appear here.

The first is the Drude curve σ₁ = Dτ/(1 + ω²τ²) with scattering time τ. In units of Dτ it reads 1/(1 + x²) with x = ωτ. Here w and v are two different positive values of x, as they occur together in a Kramers–Kronig integral.

The second is a band with a single absorption line. Here w is the angular frequency ω of the field and w0 that of the line. Dw is the coefficient D in the energy term ½DVA² for a uniform vector potential A in the volume V. Ww is the weight of the line, whose area in σ₁ over positive frequencies is πWw/2.
-/

open Real

namespace OpticalConductivityDrudeCurveAndA

/-- The difference between the values of the scaled Drude curve at v and at w, divided by w² − v², equals the product of the two values. -/
theorem drude_difference_quotient_eq_product (w v : ℝ) (hw : 0 < w) (hv : 0 < v) (hne : w ^ 2 - v ^ 2 ≠ 0) :
    (1 / (1 + v ^ 2) - 1 / (1 + w ^ 2)) / (w ^ 2 - v ^ 2) = 1 / ((1 + v ^ 2) * (1 + w ^ 2)) := by
  field_simp
  ring

/-- Away from the line frequency, σ₂ of the band with a single absorption line is the sum of a term (Dw − Ww)/w, inversely proportional to the frequency, and a resonant term Ww·w/(w² − w0²). -/
theorem single_line_conductivity_split (w w0 Dw Ww : ℝ) (hw : 0 < w) (hw0 : 0 < w0) (hDw : 0 < Dw) (hWw : 0 < Ww)
    (hne : w0 ^ 2 - w ^ 2 ≠ 0) (hne1 : w ^ 2 - w0 ^ 2 ≠ 0) :
    (Dw - Ww * w0 ^ 2 / (w0 ^ 2 - w ^ 2)) / w = (Dw - Ww) / w + Ww * w / (w ^ 2 - w0 ^ 2) := by
  field_simp
  ring

end OpticalConductivityDrudeCurveAndA
